import Mathlib

/-!
# Wrinkling of a compressed crust on an incompressible elastic resist

A thin compressed crust is bonded to an isotropic, linearly elastic, incompressible resist of shear modulus m. The coordinate x runs along the surface, z into the resist. The crust at z = 0 deflects by A cos kx (amplitude A, wavenumber k) without tangential displacement. With t = kz, the resist's vertical and horizontal displacements are A f(t) cos kx and −A f′(t) sin kx.

For infinitely deep resist, f(t) = (1 + t)e^(−t), and the resist's pressure is 2mkA e^(−kz) cos kx. The wrinkling strain divided by its threshold value is y²/3 + 2/(3y), where y is k divided by the critical wavenumber.

For resist of thickness H on a rigid wafer, b = kH and f(t) = cosh t − [(sinh b cosh b + b)(sinh t − t cosh t) + t sinh²b sinh t]/(sinh²b − b²).
-/

open Real

namespace WrinklingOfACompressedCrustOn

/-- In the deep resist, the x-derivative of the horizontal displacement A kz e^(−kz) sin kx equals minus the z-derivative of the vertical displacement A(1 + kz)e^(−kz) cos kx, as incompressibility requires. -/
theorem deep_resist_displacement_is_divergence_free (x z k A : ℝ) (hx : 0 < x) (hz : 0 < z) (hk : 0 < k) (hA : 0 < A) :
    deriv (fun x ↦ A * k * z * exp ((-k) * z) * sin (k * x)) x = -deriv (fun z ↦ A * (1 + k * z) * exp ((-k) * z) * cos (k * x)) z := by
  have hder1 : HasDerivAt (fun x ↦ A * k * z * exp ((-k) * z) * sin (k * x)) _ x :=
    ((hasDerivAt_id' _).const_mul k).sin.const_mul (A * k * z * exp ((-k) * z))
  have hder2 : HasDerivAt (fun z ↦ A * (1 + k * z) * exp ((-k) * z) * cos (k * x)) _ z :=
    (((((hasDerivAt_id' _).const_mul k).const_add 1).const_mul A).fun_mul ((hasDerivAt_id' _).const_mul (-k)).exp).mul_const (cos (k * x))
  rw [hder1.deriv, hder2.deriv]
  ring

/-- For the deep resist, the normal pressure on the crust, which is the resist's pressure minus 2m times the vertical strain at z = 0, equals 2mk times the deflection A cos kx. -/
theorem normal_pressure_on_crust_proportional_to_deflection (x k A m : ℝ) (hx : 0 < x) (hk : 0 < k) (hA : 0 < A) (hm : 0 < m) :
    2 * m * k * A * exp ((-k) * 0) * cos (k * x) - 2 * m * deriv (fun z ↦ A * (1 + k * z) * exp ((-k) * z) * cos (k * x)) 0 = 2 * m * k * A * cos (k * x) := by
  have hder : HasDerivAt (fun z ↦ A * (1 + k * z) * exp ((-k) * z) * cos (k * x)) _ 0 :=
    (((((hasDerivAt_id' _).const_mul k).const_add 1).const_mul A).fun_mul ((hasDerivAt_id' _).const_mul (-k)).exp).mul_const (cos (k * x))
  rw [hder.deriv]
  norm_num

/-- For a positive wavenumber ratio y, the relative excess of the wrinkling strain over its threshold value, y²/3 + 2/(3y) − 1, equals (y − 1)²(y + 2)/(3y). -/
theorem relative_strain_excess_over_threshold_factorizes (y : ℝ) (hy : 0 < y) :
    y ^ 2 / 3 + 2 / (3 * y) - 1 = (y - 1) ^ 2 * (y + 2) / (3 * y) := by
  field_simp
  ring

/-- For a resist of finite thickness with sinh²b − b² ≠ 0, the profile f satisfies 1 + f′(b) = 1. Thus f′(b) = 0, which is the condition of no horizontal displacement at the wafer. -/
theorem finite_resist_profile_has_zero_slope_at_wafer (b : ℝ) (hb : 0 < b) (hne : (sinh b) ^ 2 - b ^ 2 ≠ 0) :
    1 + deriv (fun t ↦ cosh t - (sinh b * cosh b + b) / ((sinh b) ^ 2 - b ^ 2) * (sinh t - t * cosh t) - (sinh b) ^ 2 / ((sinh b) ^ 2 - b ^ 2) * t * sinh t) b = 1 := by
  have hder : HasDerivAt (fun t ↦ cosh t - (sinh b * cosh b + b) / ((sinh b) ^ 2 - b ^ 2) * (sinh t - t * cosh t) - (sinh b) ^ 2 / ((sinh b) ^ 2 - b ^ 2) * t * sinh t) _ b :=
    ((hasDerivAt_id' _).cosh.fun_sub (((hasDerivAt_id' _).sinh.fun_sub ((hasDerivAt_id' _).fun_mul (hasDerivAt_id' _).cosh)).const_mul ((sinh b * cosh b + b) / ((sinh b) ^ 2 - b ^ 2)))).fun_sub (((hasDerivAt_id' _).const_mul ((sinh b) ^ 2 / ((sinh b) ^ 2 - b ^ 2))).fun_mul (hasDerivAt_id' _).sinh)
  rw [hder.deriv]
  field_simp
  ring

end WrinklingOfACompressedCrustOn
